import Mathlib

/-!
# Line energies and spacings of the Te¹⁵⁺ 4d–np series in a quantum-defect model

Te¹⁵⁺ is modelled nonrelativistically as one electron outside a frozen, closed core of net charge ζ = 16, with an infinitely heavy nucleus and n-independent quantum defects δ_d and δ_p. The 4d–np line has energy E_n = R_ζ(1/ν_d² − 1/ν²), where R_ζ = Ry·ζ², n is the upper level's principal quantum number, and ν_d = 4 − δ_d and ν = n − δ_p are the effective quantum numbers. The theorems give energies in units of R_ζ.

In line_energy_slope_at_zero_separation, v is ν_d and t is the separation ν − ν_d. In adjacent_line_spacing, v is ν, so v + 1 belongs to the next line. In line_energy_first_order_in_defects, t is a common scale factor of the defects, δ_d = a·t and δ_p = b·t, with positive coefficients a and b.
-/

open Real

namespace LineEnergiesAndSpacingsOfThe

/-- For a positive effective quantum number v of the lower level, the line energy 1/v² − 1/(v + t)² has derivative 2/v³ with respect to the separation t at t = 0. -/
theorem line_energy_slope_at_zero_separation (v : ℝ) (hv : 0 < v) (hne : (v + 0) ^ 2 ≠ 0) :
    deriv (fun t ↦ 1 / v ^ 2 - 1 / (v + t) ^ 2) 0 = 2 / v ^ 3 := by
  have hder : HasDerivAt (fun t ↦ 1 / v ^ 2 - 1 / (v + t) ^ 2) _ 0 :=
    ((hasDerivAt_const _ 1).fun_div (((hasDerivAt_id' _).const_add v).fun_pow 2) (by positivity)).const_sub (1 / v ^ 2)
  rw [hder.deriv]
  field_simp
  ring

/-- For v > 0, the spacing 1/v² − 1/(v + 1)² between the lines whose upper levels have effective quantum numbers v and v + 1 equals (2v + 1)/(v²(v + 1)²), in units of R_ζ. -/
theorem adjacent_line_spacing (v : ℝ) (hv : 0 < v) :
    1 / v ^ 2 - 1 / (v + 1) ^ 2 = (2 * v + 1) / (v ^ 2 * (v + 1) ^ 2) := by
  field_simp
  ring

/-- With defects δ_d = a·t and δ_p = b·t, the 4d–np line energy in units of R_ζ has derivative a/32 − 2b/n³ with respect to t at the hydrogenic point t = 0. -/
theorem line_energy_first_order_in_defects (n a b : ℝ) (hn : 0 < n) (ha : 0 < a) (hb : 0 < b) (hne : (4 - a * 0) ^ 2 ≠ 0)
    (hne1 : (n - b * 0) ^ 2 ≠ 0) :
    deriv (fun t ↦ 1 / (4 - a * t) ^ 2 - 1 / (n - b * t) ^ 2) 0 = a / 32 - 2 * b / n ^ 3 := by
  have hder : HasDerivAt (fun t ↦ 1 / (4 - a * t) ^ 2 - 1 / (n - b * t) ^ 2) _ 0 :=
    ((hasDerivAt_const _ 1).fun_div ((((hasDerivAt_id' _).const_mul a).const_sub 4).fun_pow 2) (by positivity)).fun_sub ((hasDerivAt_const _ 1).fun_div ((((hasDerivAt_id' _).const_mul b).const_sub n).fun_pow 2) (by positivity))
  rw [hder.deriv]
  grind

end LineEnergiesAndSpacingsOfThe
